import Mathlib

/-!
# Derivatives of scattering phase shifts for a diatomic pair

Two particles of reduced mass μ interact through a central potential. In the Beth–Uhlenbeck form of their internal partition function, the continuum contributes a density of states (1/π)·dη/dE, where η is the scattering phase shift and E the energy above the dissociation threshold. Two forms of η are taken as given.

For the well V(r) = −(ħ²b²/μ)·sech²(b(r − r₀)), with inverse width b and centre r₀, the s-wave phase shift is arctan(kap/k) + arctan(b/k). Here k is the wave number, E = ħ²k²/(2μ), and kap stands for κ = b·tanh(b·r₀), which can have either sign.

Near a resonance, the phase shift is a background plus π/2 + arctan(2(en − Er)/Gm). Here en is the energy E, Er is the resonance energy, and Gm is the full width Γ.
-/

open Real

namespace DerivativesOfScatteringPhaseShiftsFor

/-- For k > 0 and b > 0, the derivative of the s-wave phase shift arctan(κ/k) + arctan(b/k) with respect to the wave number k is −κ/(k² + κ²) − b/(k² + b²). -/
theorem sech_sq_well_phase_shift_deriv_wave_number (k b kap : ℝ) (hk : 0 < k) (hb : 0 < b) (hne : k ^ 2 + kap ^ 2 ≠ 0) :
    deriv (fun k ↦ arctan (kap / k) + arctan (b / k)) k = (-kap) / (k ^ 2 + kap ^ 2) - b / (k ^ 2 + b ^ 2) := by
  have hder : HasDerivAt (fun k ↦ arctan (kap / k) + arctan (b / k)) _ k :=
    ((hasDerivAt_const _ kap).fun_div (hasDerivAt_id' _) (by positivity)).arctan.fun_add ((hasDerivAt_const _ b).fun_div (hasDerivAt_id' _) (by positivity)).arctan
  rw [hder.deriv]
  field_simp
  ring

/-- For positive energy E, resonance energy Er and width Γ, the derivative of the resonant phase term arctan(2(E − Er)/Γ) with respect to E is the Lorentzian (Γ/2)/((E − Er)² + Γ²/4). -/
theorem resonant_phase_deriv_energy_eq_lorentzian (en Gm Er : ℝ) (hen : 0 < en) (hGm : 0 < Gm) (hEr : 0 < Er)
    (hne : (en - Er) ^ 2 + Gm ^ 2 / 4 ≠ 0) :
    deriv (fun en ↦ arctan (2 * (en - Er) / Gm)) en = Gm / 2 / ((en - Er) ^ 2 + Gm ^ 2 / 4) := by
  have hder : HasDerivAt (fun en ↦ arctan (2 * (en - Er) / Gm)) _ en :=
    ((((hasDerivAt_id' _).sub_const Er).const_mul 2).div_const Gm).arctan
  rw [hder.deriv]
  field_simp
  ring

end DerivativesOfScatteringPhaseShiftsFor
